import Mathlib

/-!
# Plaquette weights and a singlet-sector derivative in the Suzuki-Trotter decomposition of the XXZ ring

A spin-1/2 XXZ ring of even length has bond Hamiltonian h = Jz SᶻᵢSᶻᵢ₊₁ + Jxy(SˣᵢSˣᵢ₊₁ + SʸᵢSʸᵢ₊₁), with real couplings Jz and Jxy. With A and B the sums over odd and even bonds, the partition function at inverse temperature β is approximated by Tr[(exp(−tB) exp(−tA))ᴹ], where t = β/M is the imaginary-time step. Plaquette weights are matrix elements of exp(−t·h), taken as given: wp = exp(−t·Jz/4) for parallel spins and ws = exp(t·Jz/4) cosh(t·Jxy/2) for antiparallel spins staying on their sites (straight plaquettes). Their negative logarithmic derivatives in t enter the energy.

For the four-site Heisenberg ring (Jz = Jxy = J > 0), u = t·J is the dimensionless step. In the total-singlet sector, exp(−tB) exp(−tA) has eigenvalues exp(u ± th), where th = 2 arsinh(sinh(u)/2) is taken as given. The derivative of th in u enters this ring's energy.
-/

open Real

namespace PlaquetteWeightsAndASingletSector

/-- For a step t > 0, the negative logarithmic derivative of the parallel plaquette weight is −(dwp/dt)/wp = Jz/4. -/
theorem parallel_weight_neg_log_derivative (t Jz wp : ℝ) (ht : 0 < t) (ewp : wp = exp ((-t) * Jz / 4)) :
    (-deriv (fun t ↦ exp ((-t) * Jz / 4)) t) / wp = Jz / 4 := by
  subst ewp
  have hder : HasDerivAt (fun t ↦ exp ((-t) * Jz / 4)) _ t :=
    (((hasDerivAt_id' _).fun_neg.mul_const Jz).div_const 4).exp
  rw [hder.deriv]
  field_simp

/-- For a step t > 0, the negative logarithmic derivative of the straight plaquette weight is −(dws/dt)/ws = −Jz/4 − (Jxy/2) tanh(t·Jxy/2). -/
theorem straight_weight_neg_log_derivative (t Jz Jxy ws : ℝ) (ht : 0 < t) (ews : ws = exp (t * Jz / 4) * cosh (t * Jxy / 2)) :
    (-deriv (fun t ↦ exp (t * Jz / 4) * cosh (t * Jxy / 2)) t) / ws = (-Jz) / 4 - Jxy / 2 * tanh (t * Jxy / 2) := by
  subst ews
  have hder : HasDerivAt (fun t ↦ exp (t * Jz / 4) * cosh (t * Jxy / 2)) _ t :=
    (((hasDerivAt_id' _).mul_const Jz).div_const 4).exp.fun_mul (((hasDerivAt_id' _).mul_const Jxy).div_const 2).cosh
  rw [hder.deriv]
  simp only [Real.sinh_eq, Real.cosh_eq, Real.tanh_eq_sinh_div_cosh]
  field_simp
  ring

/-- For a dimensionless step u > 0, the quantity th = 2 arsinh(sinh(u)/2) in the exponents of the singlet eigenvalues has the derivative d(th)/du = cosh(u)/cosh(th/2). -/
theorem singlet_exponent_derivative (u th : ℝ) (hu : 0 < u) (eth : th = 2 * arsinh (sinh u / 2)) :
    deriv (fun u ↦ 2 * arsinh (sinh u / 2)) u = cosh u / cosh (th / 2) := by
  subst eth
  have hder : HasDerivAt (fun u ↦ 2 * arsinh (sinh u / 2)) _ u :=
    ((hasDerivAt_id' _).sinh.div_const 2).arsinh.const_mul 2
  rw [hder.deriv]
  simp
  ring

end PlaquetteWeightsAndASingletSector
